import Mathlib

/-!
# Hole barrier of a metal contact on a strained SiGe layer

A metal touches a SiGe layer on Si(001), strained equally along both in-plane axes, with no normal stress and no shear strain between the cubic axes. The pinning level follows the mean valence energy, and the highest valence state sets the hole barrier.

xx is the germanium fraction and Rl the degree of relaxation (0 fully strained, 1 strain-free). In units of the substrate's lattice parameter, the layer's is 1 + et·xx when strain-free and 1 + Rl·et·xx in the plane as grown. rr is the stiffness ratio C₁₂/C₁₁ and D the spin–orbit splitting. With b the valence shear deformation potential and e the magnitude of the in-plane strain, s = |b|(1 + 2rr)e under compression, and t is the same expression under tension.
-/

open Real

namespace HoleBarrierOfAMetalContact

/-- The in-plane compression, taken relative to the strain-free lattice parameter of the layer, equals (1 − Rl)·et·xx/(1 + et·xx). -/
theorem compressive_strain_eq_of_relaxation (Rl xx et : ℝ) (hRl : 0 < Rl) (hxx : 0 < xx) (het : 0 < et) :
    (1 + et * xx - (1 + Rl * et * xx)) / (1 + et * xx) = (1 - Rl) * et * xx / (1 + et * xx) := by
  ring

/-- The square of D + 3s exceeds (D − s)² + 8s², the expression under the root in the light-hole energy, by 8Ds. -/
theorem heavy_hole_light_hole_square_difference (D s : ℝ) (hD : 0 < D) (hs : 0 < s) :
    (D + 3 * s) ^ 2 - ((D - s) ^ 2 + 8 * s ^ 2) = 8 * D * s := by
  ring

/-- For a layer that is not strain-free, the logarithmic derivative of the in-plane compression with respect to the degree of relaxation is −1/(1 − Rl). -/
theorem log_deriv_strain_wrt_relaxation (Rl xx et : ℝ) (hRl : 0 < Rl) (hxx : 0 < xx) (het : 0 < et)
    (hne : (1 - Rl) * et * xx / (1 + et * xx) ≠ 0) (hne1 : 1 - Rl ≠ 0) :
    deriv (fun Rl ↦ (1 - Rl) * et * xx / (1 + et * xx)) Rl / ((1 - Rl) * et * xx / (1 + et * xx)) = (-1) / (1 - Rl) := by
  have hder : HasDerivAt (fun Rl ↦ (1 - Rl) * et * xx / (1 + et * xx)) _ Rl :=
    ((((hasDerivAt_id' _).const_sub 1).mul_const et).mul_const xx).div_const (1 + et * xx)
  rw [hder.deriv]
  field_simp

/-- For a fully strained layer, the derivative of the logarithm of the in-plane compression with respect to the logarithm of the germanium fraction is 1/(1 + et·xx). -/
theorem log_log_deriv_strain_wrt_germanium_fraction (xx et : ℝ) (hxx : 0 < xx) (het : 0 < et) :
    xx * deriv (fun xx ↦ et * xx / (1 + et * xx)) xx / (et * xx / (1 + et * xx)) = 1 / (1 + et * xx) := by
  have hder : HasDerivAt (fun xx ↦ et * xx / (1 + et * xx)) _ xx :=
    ((hasDerivAt_id' _).const_mul et).fun_div (((hasDerivAt_id' _).const_mul et).const_add 1) (by positivity)
  rw [hder.deriv]
  field_simp
  ring

/-- The derivative of the logarithm of the stiffness factor 1 + 2rr with respect to the logarithm of the stiffness ratio is 2rr/(1 + 2rr). -/
theorem log_log_deriv_stiffness_factor (rr : ℝ) (hrr : 0 < rr) :
    rr * deriv (fun rr ↦ 1 + 2 * rr) rr / (1 + 2 * rr) = 2 * rr / (1 + 2 * rr) := by
  have hder : HasDerivAt (fun rr ↦ 1 + 2 * rr) _ rr :=
    ((hasDerivAt_id' _).const_mul 2).const_add 1
  rw [hder.deriv]
  ring

/-- Under tension the barrier lowering is t + (√((D + t)² + 8t²) − (D + t))/2. Its derivative with respect to the spin–orbit splitting D, at fixed t, is ((D + t)/√((D + t)² + 8t²) − 1)/2. -/
theorem deriv_tensile_barrier_lowering_wrt_spin_orbit_splitting (D t : ℝ) (hD : 0 < D) (ht : 0 < t) :
    deriv (fun D ↦ t + (√((D + t) ^ 2 + 8 * t ^ 2) - (D + t)) / 2) D = ((D + t) / √((D + t) ^ 2 + 8 * t ^ 2) - 1) / 2 := by
  have hder : HasDerivAt (fun D ↦ t + (√((D + t) ^ 2 + 8 * t ^ 2) - (D + t)) / 2) _ D :=
    (((((((hasDerivAt_id' _).add_const t).fun_pow 2).add_const (8 * t ^ 2)).sqrt (by positivity)).fun_sub ((hasDerivAt_id' _).add_const t)).div_const 2).const_add t
  rw [hder.deriv]
  ring

end HoleBarrierOfAMetalContact
